import Mathlib

/-!
# Barrier-free radical association: adiabatic channel curves and OH decay

Two radicals at distance r associate on a Morse potential (depth D, range parameter β, equilibrium distance rₑ). Their rotations adiabatically become bending motions, adding the energy Δ·exp(−α(r−rₑ)). Scaled variables are y = β(r−rₑ), ys = βrₑ, rho = βr, x = exp(−y), a = α/β and d = Δ/D. Measured from its asymptote in units of D, a channel's energy curve is u + λ/rho², where u = x²−2x+d·exp(−ay) and λ/rho² is the centrifugal energy. With eta = (a·d/2)·exp((1−a)y), Lam = rho³·x·(1−x−eta) is the value of λ that makes the curve stationary at y, and w is the height there. H abbreviates 1−2x−a·eta−3(1−x−eta)/rho.

For OH + OH → H₂O₂ as the sole loss of OH, E0 is the initial OH number density, tt is time, and ts is the rate coefficient, with ts·[OH]² association events per volume and time.
-/

open Real

namespace BarrierFreeRadicalAssociationAdiabaticChannel

/-- With the centrifugal parameter λ set to Lam, the scaled channel energy u + Lam/rho² at y equals w = u + rho·x·(1 − x − eta). -/
theorem channel_height_at_stationary_point (y a d ys eta rho x Lam u w : ℝ) (hy : 0 < y) (ha : 0 < a) (hd : 0 < d) (hys : 0 < ys)
    (eeta : eta = a * d / 2 * exp ((1 - a) * y)) (erho : rho = y + ys) (ex : x = exp (-y))
    (eLam : Lam = rho ^ 3 * x * (1 - x - eta))
    (eu : u = exp ((-2) * y) - 2 * exp (-y) + d * exp ((-a) * y))
    (ew : w = u + rho * x * (1 - x - eta)) :
    u + Lam / rho ^ 2 = w := by
  subst ew eu eLam ex erho eeta
  field_simp

/-- The derivative of the centrifugal parameter Lam = rho³·x·(1 − x − eta) with respect to the scaled distance y is −rho³·x·H. -/
theorem deriv_stationary_centrifugal_parameter (y a d ys eta rho x H : ℝ) (hy : 0 < y) (ha : 0 < a) (hd : 0 < d) (hys : 0 < ys)
    (eeta : eta = a * d / 2 * exp ((1 - a) * y)) (erho : rho = y + ys) (ex : x = exp (-y))
    (eH : H = 1 - 2 * x - a * eta - 3 * (1 - x - eta) / rho) :
    deriv (fun y ↦ (y + ys) ^ 3 * exp (-y) * (1 - exp (-y) - a * d / 2 * exp ((1 - a) * y))) y = (-rho ^ 3) * x * H := by
  subst eH ex erho eeta
  have hder : HasDerivAt (fun y ↦ (y + ys) ^ 3 * exp (-y) * (1 - exp (-y) - a * d / 2 * exp ((1 - a) * y))) _ y :=
    ((((hasDerivAt_id' _).add_const ys).fun_pow 3).fun_mul (hasDerivAt_id' _).fun_neg.exp).fun_mul (((hasDerivAt_id' _).fun_neg.exp.const_sub 1).fun_sub (((hasDerivAt_id' _).const_mul (1 - a)).exp.const_mul (a * d / 2)))
  rw [hder.deriv]
  field_simp
  ring

/-- For a = 1/2, the channel curve without centrifugal energy and without the Morse repulsion x² is −2x + d·√x. At √x = d/4 this expression has the value d²/8. -/
theorem channel_height_without_repulsion_at_half_range_ratio (d : ℝ) (hd : 0 < d) :
    (-2) * (d / 4) ^ 2 + d * (d / 4) = d ^ 2 / 8 := by
  ring

/-- The number density [OH] = E0/(1 + 2·ts·E0·tt) satisfies the second-order rate law: its derivative with respect to the time tt is −2·ts·[OH]². -/
theorem oh_density_satisfies_second_order_rate_law (E0 ts tt : ℝ) (hE0 : 0 < E0) (hts : 0 < ts) (htt : 0 < tt) :
    deriv (fun tt ↦ E0 / (1 + 2 * ts * E0 * tt)) tt = (-2) * ts * (E0 / (1 + 2 * ts * E0 * tt)) ^ 2 := by
  have hder : HasDerivAt (fun tt ↦ E0 / (1 + 2 * ts * E0 * tt)) _ tt :=
    (hasDerivAt_const _ E0).fun_div (((hasDerivAt_id' _).const_mul (2 * ts * E0)).const_add 1) (by positivity)
  rw [hder.deriv]
  field_simp
  ring

end BarrierFreeRadicalAssociationAdiabaticChannel
